import Mathlib

/-!
# Two anyons in a harmonic trap: statistical potential, centre-of-mass separation, boson and fermion partition functions

Two identical particles of mass mm move in a plane, in an isotropic harmonic trap of angular frequency ω. They interact only through the statistical vector potential a = α∇φ, coupling to +a and −a respectively; φ is the polar angle of r₁ − r₂, and al is α, the exchange angle divided by π.

X, Y are the Cartesian components of r₁ − r₂, r2 is its squared length, and ax, ay are the components of a. The real numbers Pc, pr, Av, Rc, rr each stand for one Cartesian component of, respectively, the total momentum p₁ + p₂, the relative momentum (p₁ − p₂)/2, ħa, the centre of mass (r₁ + r₂)/2, and r₁ − r₂.

At temperature T, q = exp(−ħω/(k_B T)), and Zone is the one-particle partition function Z₁(q) = q/(1 − q)². Bosons correspond to α = 0, fermions to α = 1.
-/

open Real

namespace TwoAnyonsInAHarmonicTrap

/-- For positive X, Y and α, α times the derivative of the polar angle arctan(Y/X) with respect to X equals −αY/(X² + Y²), the x component of the statistical vector potential. -/
theorem statistical_potential_x_eq_alpha_mul_angle_deriv (X Y al r2 ax : ℝ) (hX : 0 < X) (hY : 0 < Y) (hal : 0 < al) (er2 : r2 = X ^ 2 + Y ^ 2)
    (eax : ax = (-al) * Y / r2) :
    al * deriv (fun X ↦ arctan (Y / X)) X = ax := by
  subst eax er2
  have hder : HasDerivAt (fun X ↦ arctan (Y / X)) _ X :=
    ((hasDerivAt_const _ Y).fun_div (hasDerivAt_id' _) (by positivity)).arctan
  rw [hder.deriv]
  field_simp
  ring

/-- For positive X, Y and α, α times the derivative of the polar angle arctan(Y/X) with respect to Y equals αX/(X² + Y²), the y component of the statistical vector potential. -/
theorem statistical_potential_y_eq_alpha_mul_angle_deriv (X Y al r2 ay : ℝ) (hX : 0 < X) (hY : 0 < Y) (hal : 0 < al) (er2 : r2 = X ^ 2 + Y ^ 2)
    (eay : ay = al * X / r2) :
    al * deriv (fun Y ↦ arctan (Y / X)) Y = ay := by
  subst eay er2
  have hder : HasDerivAt (fun Y ↦ arctan (Y / X)) _ Y :=
    ((hasDerivAt_id' _).div_const X).arctan
  rw [hder.deriv]
  field_simp

/-- For one Cartesian component, with the momenta and Av taken as positive real numbers, the kinetic energy of the pair is a centre-of-mass term with mass 2·mm plus a relative term with reduced mass mm/2. The vector potential appears only in the relative term. -/
theorem kinetic_energy_splits_into_cm_and_relative (mm Pc pr Av : ℝ) (hmm : 0 < mm) (hPc : 0 < Pc) (hpr : 0 < pr) (hAv : 0 < Av) :
    ((Pc / 2 + pr - Av) ^ 2 + (Pc / 2 - pr + Av) ^ 2) / (2 * mm) = Pc ^ 2 / (2 * (2 * mm)) + (pr - Av) ^ 2 / (2 * (mm / 2)) := by
  ring

/-- For one Cartesian component, with Rc and rr positive, the trap energy divided by ω² of particles at Rc ± rr/2 is a centre-of-mass term with mass 2·mm plus a relative term with reduced mass mm/2. -/
theorem trap_energy_splits_into_cm_and_relative (mm Rc rr : ℝ) (hmm : 0 < mm) (hRc : 0 < Rc) (hrr : 0 < rr) :
    mm * ((Rc + rr / 2) ^ 2 + (Rc - rr / 2) ^ 2) / 2 = 2 * mm * Rc ^ 2 / 2 + mm / 2 * rr ^ 2 / 2 := by
  ring

/-- The two-boson partition function [Z₁(q)² + Z₁(q²)]/2 equals q²(1 + q²)/[(1 − q)²(1 − q²)²]. -/
theorem boson_pair_partition_function_closed_form (q Zone : ℝ) (hq : 0 < q) (hne : (1 - q) ^ 2 ≠ 0) (hne1 : (1 - q ^ 2) ^ 2 ≠ 0)
    (hne2 : (1 - q) ^ 2 * (1 - q ^ 2) ^ 2 ≠ 0) (eZone : Zone = q / (1 - q) ^ 2) :
    (Zone ^ 2 + q ^ 2 / (1 - q ^ 2) ^ 2) / 2 = q ^ 2 * (1 + q ^ 2) / ((1 - q) ^ 2 * (1 - q ^ 2) ^ 2) := by
  subst eZone
  grind

/-- The two-fermion partition function [Z₁(q)² − Z₁(q²)]/2 equals 2q³/[(1 − q)²(1 − q²)²]. -/
theorem fermion_pair_partition_function_closed_form (q Zone : ℝ) (hq : 0 < q) (hne : (1 - q) ^ 2 ≠ 0) (hne1 : (1 - q ^ 2) ^ 2 ≠ 0)
    (hne2 : (1 - q) ^ 2 * (1 - q ^ 2) ^ 2 ≠ 0) (eZone : Zone = q / (1 - q) ^ 2) :
    (Zone ^ 2 - q ^ 2 / (1 - q ^ 2) ^ 2) / 2 = 2 * q ^ 3 / ((1 - q) ^ 2 * (1 - q ^ 2) ^ 2) := by
  subst eZone
  grind

end TwoAnyonsInAHarmonicTrap
